import Mathlib

/-!
# Site filling in an ALD dose with unequal site reactivities

In atomic layer deposition, a precursor binds irreversibly to independent, initially empty surface sites. Each site has a fixed reactivity factor b, with mean 1 over all sites. The scaled exposure x is the time integral of the precursor density, scaled so that a site stays free with probability u obeying du/dt = −b(dx/dt)u. Hence u = e^(−bx), and the coverage θ is one minus the site average of u.

The first theorem uses an example pulse dx/dt = q·t·e^(−t), where t is dimensionless time and q is the total scaled exposure; the exposure up to time t is q(1−(1+t)e^(−t)).

In the second, half the sites have b = 1+s and half have b = 1−s, so s is the standard deviation of b and θ = 1−e^(−x)cosh(sx).
-/

open Real

namespace SiteFillingInAnAldDose

/-- For positive t, b and q, the free-site probability u = exp(−bq(1 − (1 + t)e^(−t))) satisfies the rate equation du/dt = −b·q·t·e^(−t)·u of the example pulse. -/
theorem free_site_probability_solves_rate_equation_for_example_pulse (t b q : ℝ) (ht : 0 < t) (hb : 0 < b) (hq : 0 < q) :
    deriv (fun t ↦ exp ((-b) * q * (1 - (1 + t) * exp (-t)))) t = (-b) * q * t * exp (-t) * exp ((-b) * q * (1 - (1 + t) * exp (-t))) := by
  have hder : HasDerivAt (fun t ↦ exp ((-b) * q * (1 - (1 + t) * exp (-t)))) _ t :=
    (((((hasDerivAt_id' _).const_add 1).fun_mul (hasDerivAt_id' _).fun_neg.exp).const_sub 1).const_mul ((-b) * q)).exp
  rw [hder.deriv]
  ring

/-- The two-class coverage θ = 1 − e^(−x) cosh(sx) has slope dθ/dx = 1 at zero scaled exposure, for every positive spread s of the site reactivities. -/
theorem two_class_coverage_has_initial_slope_one (s : ℝ) (hs : 0 < s) :
    deriv (fun x ↦ 1 - exp (-x) * cosh (s * x)) 0 = 1 := by
  have hder : HasDerivAt (fun x ↦ 1 - exp (-x) * cosh (s * x)) _ 0 :=
    ((hasDerivAt_id' _).fun_neg.exp.fun_mul ((hasDerivAt_id' _).const_mul s).cosh).const_sub 1
  rw [hder.deriv]
  norm_num

end SiteFillingInAnAldDose
